import Mathlib

/-!
# Phonon-assisted absorption at an indirect band edge

In an indirect-gap semiconductor, a photon creates a free electron–hole pair while a phonon is absorbed or emitted. The bands are parabolic and isotropic, the matrix elements are constant, and the phonons are in thermal equilibrium.

In the pair density of states, y is the excess energy shared by electron and hole, hb is the reduced Planck constant ħ, ms and mt are the effective masses of the two carriers, and gs is the number of equivalent conduction-band valleys.

In the phonon weights, y is instead the phonon energy divided by k_BT, and 1/(exp y − 1) is the mean phonon number.

In the sum of squares, x is the photon energy minus the indirect gap, ph is the phonon energy, and nb is the mean phonon number of one branch.
-/

open Real

namespace PhononAssistedAbsorptionAtAnIndirect

/-- The prefactor from the electron and hole band sums, multiplied by the value π·y²/ħ² of the Fourier integral over time, equals gs·(ms·mt)^(3/2)·y²/(8π³ħ⁶). This is the density of electron–hole pair states per squared volume at excess energy y, with both spin directions and all valleys counted. -/
theorem pair_density_of_states_from_time_integral_value (y hb ms mt gs : ℝ) (hy : 0 < y) (hhb : 0 < hb) (hms : 0 < ms) (hmt : 0 < mt)
    (hgs : 0 < gs) :
    2 * gs / (2 * π * hb) * (√(ms * mt)) ^ 3 / (2 * π * hb) ^ 3 * π * y ^ 2 / hb ^ 2 = gs * (√(ms * mt)) ^ 3 * y ^ 2 / (8 * π ^ 3 * hb ^ 6) := by
  field_simp
  ring

/-- For a phonon mode in thermal equilibrium, the emission weight (mean phonon number plus one) divided by the absorption weight (mean phonon number) equals exp y, where y is the phonon energy over k_BT. -/
theorem phonon_emission_to_absorption_weight_ratio (y : ℝ) (hy : 0 < y) (hne : 1 / (exp y - 1) ≠ 0) (hne1 : exp y - 1 ≠ 0) :
    (1 / (exp y - 1) + 1) / (1 / (exp y - 1)) = exp y := by
  field_simp
  ring

/-- The sum nb·(x + ph)² + (nb + 1)·(x − ph)² equals (2·nb + 1)·(x² + ph²) − 2·x·ph. Above the emission threshold, x ≥ ph, this sum consists of the phonon-absorption and phonon-emission terms of one branch without their common prefactor. -/
theorem weighted_sum_of_shifted_squares_expanded (x nb ph : ℝ) (hx : 0 < x) (hnb : 0 < nb) (hph : 0 < ph) :
    nb * (x + ph) ^ 2 + (nb + 1) * (x - ph) ^ 2 = (2 * nb + 1) * (x ^ 2 + ph ^ 2) - 2 * x * ph := by
  ring

end PhononAssistedAbsorptionAtAnIndirect
